import Mathlib

/-!
# Isotope shifts and the linearity of the King plot

An atomic line's frequency depends on the isotope through nuclear mass and size. Nuclei are spinless and spherical, the electron density is constant across them, and both effects are kept to first order.

Isotopes a, b, c have nuclear masses Ma, Mb, Mc; mab = 1/Ma − 1/Mb and mbc = 1/Mb − 1/Mc. The mean square charge radii of a, b and an infinitely heavy reference nucleus are ra, rb, rz. Lines 1 and 2 have reference frequencies n1, n2, mass-shift coefficients k1, k2 and field-shift coefficients f1, f2, all isotope-independent; the theorems assume f1 > 0. Line 1 in a has frequency n1 + k1/Ma + f1·(ra − rz), and analogously otherwise.

The shifts sh1, sh2 are a minus b; sh1/mab, sh2/mab are the modified shifts. One line's frequencies in a, b, c are va, vb, vc. In extra shift terms g1·tt, g2·tt, the factors g1, g2 depend on the line, tt on the pair.
-/

open Real

namespace IsotopeShiftsAndTheLinearityOf

/-- The isotope shift of line 1 is the mass shift k1·mab plus the field shift f1·(ra − rb). The reference frequency and the reference mean square radius cancel. -/
theorem isotope_shift_eq_mass_shift_add_field_shift (Ma Mb ra rb rz f1 k1 n1 mab sh1 : ℝ) (hMa : 0 < Ma) (hMb : 0 < Mb) (hra : 0 < ra)
    (hrb : 0 < rb) (hrz : 0 < rz) (hf1 : 0 < f1) (emab : mab = 1 / Ma - 1 / Mb)
    (esh1 : sh1 = n1 + k1 / Ma + f1 * (ra - rz) - (n1 + k1 / Mb + f1 * (rb - rz))) :
    sh1 = k1 * mab + f1 * (ra - rb) := by
  subst esh1 emab
  ring

/-- For two isotopes of different mass, the modified shifts x = sh1/mab and y = sh2/mab satisfy y = S·x + B, with slope S = f2/f1 and intercept B = k2 − (f2/f1)·k1. -/
theorem king_plot_linear_relation (Ma Mb ra rb rz f1 k1 k2 f2 n1 n2 mab sh1 sh2 : ℝ) (hMa : 0 < Ma) (hMb : 0 < Mb)
    (hra : 0 < ra) (hrb : 0 < rb) (hrz : 0 < rz) (hf1 : 0 < f1) (hne : mab ≠ 0)
    (emab : mab = 1 / Ma - 1 / Mb)
    (esh1 : sh1 = n1 + k1 / Ma + f1 * (ra - rz) - (n1 + k1 / Mb + f1 * (rb - rz)))
    (esh2 : sh2 = n2 + k2 / Ma + f2 * (ra - rz) - (n2 + k2 / Mb + f2 * (rb - rz))) :
    sh2 / mab = f2 / f1 * sh1 / mab + k2 - f2 / f1 * k1 := by
  subst esh2 esh1 emab
  grind

/-- At fixed, unequal masses, the derivative of the modified shift of line 2 with respect to the mean square radius ra, divided by the same derivative for line 1, equals f2/f1. -/
theorem modified_shift_radius_derivatives_ratio (Ma Mb ra rb rz f1 k1 k2 f2 n1 n2 : ℝ) (hMa : 0 < Ma) (hMb : 0 < Mb) (hra : 0 < ra)
    (hrb : 0 < rb) (hrz : 0 < rz) (hf1 : 0 < f1)
    (hne : deriv (fun ra ↦ (n1 + k1 / Ma + f1 * (ra - rz) - (n1 + k1 / Mb + f1 * (rb - rz))) / (1 / Ma - 1 / Mb)) ra ≠ 0)
    (hne1 : 1 / Ma - 1 / Mb ≠ 0) :
    deriv (fun ra ↦ (n2 + k2 / Ma + f2 * (ra - rz) - (n2 + k2 / Mb + f2 * (rb - rz))) / (1 / Ma - 1 / Mb)) ra / deriv (fun ra ↦ (n1 + k1 / Ma + f1 * (ra - rz) - (n1 + k1 / Mb + f1 * (rb - rz))) / (1 / Ma - 1 / Mb)) ra = f2 / f1 := by
  have hder1 : HasDerivAt (fun ra ↦ (n2 + k2 / Ma + f2 * (ra - rz) - (n2 + k2 / Mb + f2 * (rb - rz))) / (1 / Ma - 1 / Mb)) _ ra :=
    (((((hasDerivAt_id' _).sub_const rz).const_mul f2).const_add (n2 + k2 / Ma)).sub_const (n2 + k2 / Mb + f2 * (rb - rz))).div_const (1 / Ma - 1 / Mb)
  have hder2 : HasDerivAt (fun ra ↦ (n1 + k1 / Ma + f1 * (ra - rz) - (n1 + k1 / Mb + f1 * (rb - rz))) / (1 / Ma - 1 / Mb)) _ ra :=
    (((((hasDerivAt_id' _).sub_const rz).const_mul f1).const_add (n1 + k1 / Ma)).sub_const (n1 + k1 / Mb + f1 * (rb - rz))).div_const (1 / Ma - 1 / Mb)
  rw [hder1.deriv, hder2.deriv]
  grind

/-- For three isotopes of different masses and any frequencies va, vb, vc, the modified shift of the pair (a, c) is w times that of (a, b) plus (1 − w) times that of (b, c), where w = mab/(mab + mbc). -/
theorem third_pair_modified_shift_is_affine_combination (Ma Mb Mc va vb vc mab mbc : ℝ) (hMa : 0 < Ma) (hMb : 0 < Mb) (hMc : 0 < Mc)
    (hne : 1 / Ma - 1 / Mc ≠ 0) (hne1 : mab ≠ 0) (hne2 : mab + mbc ≠ 0) (hne3 : mbc ≠ 0)
    (emab : mab = 1 / Ma - 1 / Mb) (embc : mbc = 1 / Mb - 1 / Mc) :
    (va - vc) / (1 / Ma - 1 / Mc) = mab / (mab + mbc) * (va - vb) / mab + (1 - mab / (mab + mbc)) * (vb - vc) / mbc := by
  subst embc emab
  grind

/-- If g1·tt and g2·tt are added to the shifts of lines 1 and 2, the resulting modified shifts x and y satisfy y = S·x + B + (g2 − S·g1)·tt/mab, with S = f2/f1 and B = k2 − S·k1. -/
theorem king_relation_with_extra_shift_term (Ma Mb ra rb rz f1 k1 k2 f2 n1 n2 g1 g2 tt mab sh1 sh2 : ℝ) (hMa : 0 < Ma) (hMb : 0 < Mb)
    (hra : 0 < ra) (hrb : 0 < rb) (hrz : 0 < rz) (hf1 : 0 < f1) (hne : mab ≠ 0)
    (emab : mab = 1 / Ma - 1 / Mb)
    (esh1 : sh1 = n1 + k1 / Ma + f1 * (ra - rz) - (n1 + k1 / Mb + f1 * (rb - rz)))
    (esh2 : sh2 = n2 + k2 / Ma + f2 * (ra - rz) - (n2 + k2 / Mb + f2 * (rb - rz))) :
    (sh2 + g2 * tt) / mab = f2 / f1 * (sh1 + g1 * tt) / mab + k2 - f2 / f1 * k1 + (g2 - f2 / f1 * g1) * tt / mab := by
  subst esh2 esh1 emab
  grind

end IsotopeShiftsAndTheLinearityOf
